import Mathlib

/-!
# Electrothermal turning point of a self-heating bipolar transistor

A forward-active npn transistor has collector current x, collector–emitter voltage vc and base–emitter voltage vb. At ambient temperature Tz, its saturation current is iz and its thermal voltage vt. At temperature T = Tz(1+u), the junction voltage is

Vj = (T/Tz)·vt·ln(x/iz) − ms·vt·(T/Tz)·ln(T/Tz) − vg·(T/Tz−1),

with ms the saturation current's temperature exponent and vg the band-gap voltage; p0 is −∂Vj/∂T at Tz and fixed x.

The compact model assumes vb = vt·ln(x/iz) − ph·θ + rt·x, with θ the temperature rise, ph the value of p0 frozen at a reference current, and rt the input-referred resistance; thx is θ solved from this equation. Neglecting base power, the heat balance is τ·dθ/dt = rth·vc·x − θ, with thermal resistance rth and time constant τ. Vss is the steady-state base–emitter voltage at current x, and Lg the electrothermal loop gain. The theorems' derivatives are with respect to x.
-/

open Real

namespace ElectrothermalTurningPointOfASelf

/-- At a temperature rise Tz·u, the junction voltage equals its ambient value vt·ln(x/iz), minus the linear term p0·Tz·u, minus the remainder ms·vt·((1+u)·ln(1+u) − u). -/
theorem junction_voltage_eq_linear_law_plus_remainder (x u Tz vg vt ms iz p0 : ℝ) (hx : 0 < x) (hu : 0 < u) (hTz : 0 < Tz) (hvg : 0 < vg)
    (hvt : 0 < vt) (hms : 0 < ms) (hiz : 0 < iz)
    (ep0 : p0 = (vg + ms * vt - vt * log (x / iz)) / Tz) :
    Tz * (1 + u) / Tz * vt * log (x / iz) - ms * vt * (Tz * (1 + u) / Tz) * log (Tz * (1 + u) / Tz) - vg * (Tz * (1 + u) / Tz - 1) = vt * log (x / iz) - p0 * Tz * u - ms * vt * ((1 + u) * log (1 + u) - u) := by
  subst ep0
  field_simp
  ring

/-- At fixed collector–emitter voltage, the expression vt·ln(x/iz) + rt·x − ph·rth·vc·x for the steady-state base–emitter voltage has zero derivative at x = vt/(ph·rth·vc − rt), provided the denominator is nonzero. -/
theorem steady_state_slope_vanishes_at_turning_current (vt iz rt ph rth vc : ℝ) (hvt : 0 < vt) (hiz : 0 < iz) (hrt : 0 < rt) (hph : 0 < ph)
    (hrth : 0 < rth) (hvc : 0 < vc) (hne : ph * rth * vc - rt ≠ 0) :
    deriv (fun x ↦ vt * log (x / iz) + rt * x - ph * rth * vc * x) (vt / (ph * rth * vc - rt)) = 0 := by
  have hder : HasDerivAt (fun x ↦ vt * log (x / iz) + rt * x - ph * rth * vc * x) _ (vt / (ph * rth * vc - rt)) :=
    (((((hasDerivAt_id' _).div_const iz).log (by positivity)).const_mul vt).fun_add ((hasDerivAt_id' _).const_mul rt)).fun_sub ((hasDerivAt_id' _).const_mul (ph * rth * vc))
  rw [hder.deriv]
  field_simp
  ring

/-- At fixed base–emitter and collector–emitter voltages, the derivative of the heat balance's right side rth·vc·x − θ with respect to the collector current, divided by that of the temperature rise θ (assumed nonzero), equals Lg − 1, where Lg = ph·rth·vc·x/(vt + rt·x). -/
theorem heat_balance_linearisation_eq_loop_gain_sub_one (x vt iz rt ph rth vc vb Lg : ℝ) (hx : 0 < x) (hvt : 0 < vt) (hiz : 0 < iz)
    (hrt : 0 < rt) (hph : 0 < ph) (hrth : 0 < rth) (hvc : 0 < vc) (hvb : 0 < vb)
    (hne : deriv (fun x ↦ (vt * log (x / iz) + rt * x - vb) / ph) x ≠ 0)
    (eLg : Lg = ph * rth * vc * x / (vt + rt * x)) :
    deriv (fun x ↦ rth * vc * x - (vt * log (x / iz) + rt * x - vb) / ph) x / deriv (fun x ↦ (vt * log (x / iz) + rt * x - vb) / ph) x = Lg - 1 := by
  subst eLg
  have hder1 : HasDerivAt (fun x ↦ rth * vc * x - (vt * log (x / iz) + rt * x - vb) / ph) _ x :=
    ((hasDerivAt_id' _).const_mul (rth * vc)).fun_sub (((((((hasDerivAt_id' _).div_const iz).log (by positivity)).const_mul vt).fun_add ((hasDerivAt_id' _).const_mul rt)).sub_const vb).div_const ph)
  have hder2 : HasDerivAt (fun x ↦ (vt * log (x / iz) + rt * x - vb) / ph) _ x :=
    ((((((hasDerivAt_id' _).div_const iz).log (by positivity)).const_mul vt).fun_add ((hasDerivAt_id' _).const_mul rt)).sub_const vb).div_const ph
  rw [hder1.deriv, hder2.deriv]
  field_simp

/-- At fixed collector–emitter voltage, the slope of the steady-state base–emitter voltage against the collector current equals (vt/x + rt)·(1 − Lg). -/
theorem steady_state_slope_factorises_with_loop_gain (x vt iz rt ph rth vc Lg : ℝ) (hx : 0 < x) (hvt : 0 < vt) (hiz : 0 < iz) (hrt : 0 < rt)
    (hph : 0 < ph) (hrth : 0 < rth) (hvc : 0 < vc)
    (eLg : Lg = ph * rth * vc * x / (vt + rt * x)) :
    deriv (fun x ↦ vt * log (x / iz) + rt * x - ph * rth * vc * x) x = (vt / x + rt) * (1 - Lg) := by
  subst eLg
  have hder : HasDerivAt (fun x ↦ vt * log (x / iz) + rt * x - ph * rth * vc * x) _ x :=
    (((((hasDerivAt_id' _).div_const iz).log (by positivity)).const_mul vt).fun_add ((hasDerivAt_id' _).const_mul rt)).fun_sub ((hasDerivAt_id' _).const_mul (ph * rth * vc))
  rw [hder.deriv]
  field_simp

/-- The right side of the heat balance, rth·vc·x − thx, equals (vb − Vss)/ph: the excess of the applied base–emitter voltage over the steady-state voltage at the same current, divided by the temperature coefficient. -/
theorem heat_balance_eq_excess_voltage_div_coefficient (x vt iz rt ph rth vc vb Vss thx : ℝ) (hx : 0 < x) (hvt : 0 < vt) (hiz : 0 < iz)
    (hrt : 0 < rt) (hph : 0 < ph) (hrth : 0 < rth) (hvc : 0 < vc) (hvb : 0 < vb)
    (eVss : Vss = vt * log (x / iz) + rt * x - ph * rth * vc * x)
    (ethx : thx = (vt * log (x / iz) + rt * x - vb) / ph) :
    rth * vc * x - thx = (vb - Vss) / ph := by
  subst ethx eVss
  field_simp
  ring

end ElectrothermalTurningPointOfASelf
